import Mathlib

/-!
# Endpoint volume error in the dilution titration of a copper bath suppressor

A copper plating bath with an unknown suppressor concentration is added to an electrolyte free of additives until the stripping charge has fallen to a set fraction of its initial value. Copper, acid and chloride concentrations are the same in both liquids, the charge ratio depends on the suppressor concentration alone and falls strictly as it rises, and volumes add on mixing. The endpoint therefore marks a fixed suppressor concentration in the cell, known from a calibration. The bath concentration is this value times the dilution factor (w + v)/v. Here w is the starting volume of the electrolyte, v the bath volume added at the endpoint, d the size of the error in v, and s a factor by which both volumes are scaled. To first order in d, the relative error of the bath concentration has the magnitude w·d/(v·(w + v)).
-/

open Real

namespace EndpointVolumeErrorInTheDilution

/-- The derivative of the natural logarithm of the dilution factor (w + v)/v with respect to the added bath volume v, at fixed starting volume w, is −w/(v·(w + v)). -/
theorem deriv_log_dilution_factor (v w : ℝ) (hv : 0 < v) (hw : 0 < w) :
    deriv (fun v ↦ log ((w + v) / v)) v = (-w) / (v * (w + v)) := by
  have hder : HasDerivAt (fun v ↦ log ((w + v) / v)) _ v :=
    (((hasDerivAt_id' _).const_add w).fun_div (hasDerivAt_id' _) (by positivity)).log (by positivity)
  rw [hder.deriv]
  field_simp
  ring

/-- If the endpoint volume is read as v + d instead of v, the dilution factor changes by the relative amount −w·d/((v + d)·(w + v)). -/
theorem relative_shift_of_dilution_factor_for_volume_excess (v w d : ℝ) (hv : 0 < v) (hw : 0 < w) (hd : 0 < d) :
    (w + v + d) / (v + d) / ((w + v) / v) - 1 = (-w) * d / ((v + d) * (w + v)) := by
  field_simp
  ring

/-- Multiplying the starting volume and the added bath volume by s, at the same volume error d, divides the first-order relative error by s. -/
theorem first_order_error_inverse_to_volume_scale (v w d s : ℝ) (hv : 0 < v) (hw : 0 < w) (hd : 0 < d) (hs : 0 < s) :
    s * w * d / (s * v * (s * w + s * v)) = w * d / (v * (w + v)) / s := by
  field_simp

end EndpointVolumeErrorInTheDilution
